import Mathlib

/-!
# Two-plane-wave bands at a zone face: slope and second roots at the gap edges

An electron in a crystal moves along a reciprocal-lattice vector of length G, with wavevector G/2 + q, so q is measured from the zone face. Two plane waves are kept, coupled by one Fourier component of a local periodic potential. With m₀ the free-electron mass, the dispersion relation is (es − ts)² = Vs² + Ws·ts.

Vs is the magnitude of the Fourier component, equal to half the gap at q = 0. Ws = ħ²G²/(2m₀) is the Kane energy of the two edge states. ts = ħ²q²/(2m₀) is the free-electron energy belonging to q. es is the electron energy measured from the middle of the gap, E − ħ²G²/(8m₀).
-/

open Real

namespace TwoPlaneWaveBandsAtA

/-- For F = (es − ts)² − Vs² − Ws·ts, the partial derivatives satisfy (−∂F/∂ts) · 2(es − ts) = (2(es − ts) + Ws) · ∂F/∂es. This is the cross-multiplied form of the band slope des/dts = 1 + Ws/(2(es − ts)). -/
theorem band_slope_cross_multiplied (Vs Ws ts es : ℝ) (hVs : 0 < Vs) (hWs : 0 < Ws) (hts : 0 < ts) (hes : 0 < es) :
    (-deriv (fun ts ↦ (es - ts) ^ 2 - Vs ^ 2 - Ws * ts) ts) * 2 * (es - ts) = (2 * (es - ts) + Ws) * deriv (fun es ↦ (es - ts) ^ 2 - Vs ^ 2 - Ws * ts) es := by
  have hder1 : HasDerivAt (fun ts ↦ (es - ts) ^ 2 - Vs ^ 2 - Ws * ts) _ ts :=
    ((((hasDerivAt_id' _).const_sub es).fun_pow 2).sub_const (Vs ^ 2)).fun_sub ((hasDerivAt_id' _).const_mul Ws)
  have hder2 : HasDerivAt (fun es ↦ (es - ts) ^ 2 - Vs ^ 2 - Ws * ts) _ es :=
    ((((hasDerivAt_id' _).sub_const ts).fun_pow 2).sub_const (Vs ^ 2)).sub_const (Ws * ts)
  rw [hder1.deriv, hder2.deriv]
  ring

/-- At the energy of the lower band edge, es = −Vs, the value ts = Ws − 2Vs (Kane energy minus gap) satisfies the dispersion relation. -/
theorem lower_edge_root_at_kane_energy_minus_gap (Vs Ws : ℝ) (hVs : 0 < Vs) (hWs : 0 < Ws) :
    ((-Vs) - (Ws - 2 * Vs)) ^ 2 - Vs ^ 2 - Ws * (Ws - 2 * Vs) = 0 := by
  ring

/-- At the energy of the upper band edge, es = Vs, the value ts = Ws + 2Vs (Kane energy plus gap) satisfies the dispersion relation. -/
theorem upper_edge_root_at_kane_energy_plus_gap (Vs Ws : ℝ) (hVs : 0 < Vs) (hWs : 0 < Ws) :
    (Vs - (Ws + 2 * Vs)) ^ 2 - Vs ^ 2 - Ws * (Ws + 2 * Vs) = 0 := by
  ring

end TwoPlaneWaveBandsAtA
